import Mathlib

/-!
# Hartree–Fock interaction terms of the half-filled extended Hubbard chain

A ring with one orbital and one electron per site has on-site repulsion Us and nearest-neighbour repulsion Vs. It is treated in Hartree–Fock theory with determinants of period two. In the charge-density wave, each spin has occupation 1/2 + ms and 1/2 − ms on alternate sites. In the spin-density wave, the two spins have opposite patterns, so every site holds one electron. The bond order per spin alternates between ps + bs and ps − bs. Thus ms is the site-wave amplitude per spin, ps the mean bond order per spin, and bs the bond-wave amplitude. All five quantities are taken positive. The Wick factorisation is a premise: a site contributes Us times the product of its two spin occupations; a bond contributes Vs times the product of its two site densities, minus Vs times its squared bond order summed over spins. The theorems simplify the resulting expressions algebraically.
-/

open Real

namespace HartreeFockInteractionTermsOfThe

/-- In the charge-density wave, the on-site energy averaged over the two sublattices plus the neighbour density product Vs(1 + 2ms)(1 − 2ms) equals Us/4 + Vs − (4Vs − Us)ms². -/
theorem charge_density_wave_density_energy_per_site (Us Vs ms : ℝ) (hUs : 0 < Us) (hVs : 0 < Vs) (hms : 0 < ms) :
    Us * ((1 / 2 + ms) ^ 2 + (1 / 2 - ms) ^ 2) / 2 + Vs * (1 + 2 * ms) * (1 - 2 * ms) = Us / 4 + Vs - (4 * Vs - Us) * ms ^ 2 := by
  ring

/-- In the spin-density wave, the on-site energy Us(1/2 + ms)(1/2 − ms) plus the neighbour density term Vs equals Us/4 + Vs − Us·ms². -/
theorem spin_density_wave_density_energy_per_site (Us Vs ms : ℝ) (hUs : 0 < Us) (hVs : 0 < Vs) (hms : 0 < ms) :
    Us * (1 / 2 + ms) * (1 / 2 - ms) + Vs = Us / 4 + Vs - Us * ms ^ 2 := by
  ring

/-- The exchange energy, summed over both spins and averaged over the two bonds of order ps + bs and ps − bs, equals −2Vs(ps² + bs²). -/
theorem exchange_energy_per_site (Vs ps bs : ℝ) (hVs : 0 < Vs) (hps : 0 < ps) (hbs : 0 < bs) :
    (-2) * Vs * ((ps + bs) ^ 2 + (ps - bs) ^ 2) / 2 = (-2) * Vs * (ps ^ 2 + bs ^ 2) := by
  ring

/-- On an electron-rich site of the charge-density wave, the diagonal Fock element, made of Us(1/2 + ms) from the opposite spin and 2Vs(1 − 2ms) from the two neighbours, equals Us/2 + 2Vs − (4Vs − Us)ms. -/
theorem charge_density_wave_fock_diagonal_on_rich_site (Us Vs ms : ℝ) (hUs : 0 < Us) (hVs : 0 < Vs) (hms : 0 < ms) :
    Us * (1 / 2 + ms) + 2 * Vs * (1 - 2 * ms) = Us / 2 + 2 * Vs - (4 * Vs - Us) * ms := by
  ring

end HartreeFockInteractionTermsOfThe
